import Mathlib

/-!
# Density of states of two-dimensional bands: a band minimum and the square lattice

Independent electrons occupy a two-dimensional band; states are counted per spin.

Near a parabolic minimum, m1 and m2 are the positive principal masses, hb is ħ, and ee is the energy above the minimum. The states below ee fill an ellipse in k-space of area 2π·ee·√(m1·m2)/hb². Dividing by (2π)² gives their number per unit area.

On the square lattice, the band is E = −2t(cos X + cos Y) + 4t′ cos X cos Y, with Bloch phases X and Y. Here ee is the band energy E itself, ts is the hopping t, tq is the hopping t′, and w is cos X. Integrating over Y gives the density of states per cell as π⁻² ∫ dw {(1 − w²)[(2t − 4t′w)² − (E + 2tw)²]}^(−1/2), taken where both factors are positive.
-/

open Real

namespace DensityOfStatesOfTwoDimensional

/-- Above a two-dimensional parabolic minimum, the energy derivative of the number of states per spin and unit area is the constant √(m1·m2)/(2πħ²). -/
theorem density_of_states_above_parabolic_minimum_is_constant (m1 m2 hb ee : ℝ) (hm1 : 0 < m1) (hm2 : 0 < m2) (hhb : 0 < hb) (hee : 0 < ee) :
    deriv (fun ee ↦ π * 2 * ee * √(m1 * m2) / hb ^ 2 / (2 * π) ^ 2) ee = √(m1 * m2) / (2 * π * hb ^ 2) := by
  have hder : HasDerivAt (fun ee ↦ π * 2 * ee * √(m1 * m2) / hb ^ 2 / (2 * π) ^ 2) _ ee :=
    ((((hasDerivAt_id' _).const_mul (π * 2)).mul_const (√(m1 * m2))).div_const (hb ^ 2)).div_const ((2 * π) ^ 2)
  rw [hder.deriv]
  field_simp

/-- For positive E, t and t′, the bracket (2t − 4t′w)² − (E + 2tw)² under the root in the square-lattice density of states equals the product of 2t − E − (2t + 4t′)w and 2t + E + (2t − 4t′)w. -/
theorem square_lattice_radicand_factorization (ee ts tq w : ℝ) (hee : 0 < ee) (hts : 0 < ts) (htq : 0 < tq) :
    (2 * ts - 4 * tq * w) ^ 2 - (ee + 2 * ts * w) ^ 2 = (2 * ts - ee - (2 * ts + 4 * tq) * w) * (2 * ts + ee + (2 * ts - 4 * tq) * w) := by
  ring

end DensityOfStatesOfTwoDimensional
